import Mathlib

/-!
# Glass transition shifts in a thin film between a free surface and an oxide

A thin film of thickness H has a free surface, which lowers the local glass transition temperature, and an oxide interface, which raises it. The premises are that both effects decay exponentially with distance from their interface, with the same decay length L, and that they add. The positive amplitudes are a for the lowering at the free surface and b for the raising at the oxide. At depth z below the free surface, the local shift from the bulk value is then −a·exp(−z/L) + b·exp(−(H − z)/L). The ratio of thickness to decay length is x = H/L. Averaged over the film with equal weight for every depth, the shift is (b − a)(1 − exp(−x))/x.
-/

open Real

namespace GlassTransitionShiftsInAThin

/-- The local shift at the oxide minus the local shift at the free surface equals the sum of the amplitudes times 1 − exp(−H/L). -/
theorem local_shift_difference_between_faces (a b L H : ℝ) (ha : 0 < a) (hb : 0 < b) (hL : 0 < L) (hH : 0 < H) :
    b - a * exp ((-H) / L) - ((-a) + b * exp ((-H) / L)) = (a + b) * (1 - exp ((-H) / L)) := by
  ring

/-- For a nonzero average shift, its relative sensitivity to the oxide amplitude b, at fixed a and x, is b/(b − a). -/
theorem relative_sensitivity_of_average_shift_to_oxide_amplitude (x a b : ℝ) (hx : 0 < x) (ha : 0 < a) (hb : 0 < b)
    (hne : (b - a) * (1 - exp (-x)) / x ≠ 0) (hne1 : b - a ≠ 0) :
    b * deriv (fun b ↦ (b - a) * (1 - exp (-x)) / x) b / ((b - a) * (1 - exp (-x)) / x) = b / (b - a) := by
  have hder : HasDerivAt (fun b ↦ (b - a) * (1 - exp (-x)) / x) _ b :=
    (((hasDerivAt_id' _).sub_const a).mul_const (1 - exp (-x))).div_const x
  rw [hder.deriv]
  grind

/-- For unequal amplitudes, the difference in local glass transition temperature between the oxide and the free surface is x(a + b)/(b − a) times the average shift. -/
theorem face_difference_eq_factor_mul_average_shift (x a b : ℝ) (hx : 0 < x) (ha : 0 < a) (hb : 0 < b) (hne : b - a ≠ 0) :
    (a + b) * (1 - exp (-x)) = x * (a + b) / (b - a) * ((b - a) * (1 - exp (-x)) / x) := by
  field_simp

end GlassTransitionShiftsInAThin
